import Mathlib

/-!
# Scan speed and time per field in an acceleration-limited scanner

A lithography scanner exposes a row of neighbouring fields in alternating directions, all at the same scan speed v. The speed is constant during each exposure. Between exposures the stage reverses at the largest scan acceleration A, which can be switched instantly, and the step to the next field is finished within this turn. L is the travel during one exposure, equal to the field length plus the slit width, both along the scan axis. s is the settling allowance, the total constant-speed time per field outside the exposure. N is the number of fields in the row, treated as a real number. Lengths, speeds and accelerations refer to the wafer.
-/

open Real

namespace ScanSpeedAndTimePerField

/-- The time per field, made up of the exposure time L/v, the time 2v/A for a velocity change of 2v, and the settling allowance s, has the derivative 2/A − L/v² with respect to the scan speed v. -/
theorem deriv_time_per_field (v L A s : ℝ) (hv : 0 < v) (hL : 0 < L) (hA : 0 < A) (hs : 0 < s) :
    deriv (fun v ↦ L / v + 2 * v / A + s) v = 2 / A - L / v ^ 2 := by
  have hder : HasDerivAt (fun v ↦ L / v + 2 * v / A + s) _ v :=
    (((hasDerivAt_const _ L).fun_div (hasDerivAt_id' _) (by positivity)).fun_add (((hasDerivAt_id' _).const_mul 2).div_const A)).add_const s
  rw [hder.deriv]
  ring

/-- The time from the beginning of the first exposure to the end of the last, with N exposures and N − 1 turns, has zero derivative with respect to the scan speed at √(AL/2) · √(N/(N − 1)). -/
theorem deriv_first_to_last_exposure_time_eq_zero (L A s N : ℝ) (hL : 0 < L) (hA : 0 < A) (hs : 0 < s) (hN : 0 < N)
    (hne : √(A * L / 2) * √(N / (N - 1)) ≠ 0) (hne1 : N - 1 ≠ 0) :
    deriv (fun v ↦ N * L / v + (N - 1) * (2 * v / A + s)) (√(A * L / 2) * √(N / (N - 1))) = 0 := by
  have hder : HasDerivAt (fun v ↦ N * L / v + (N - 1) * (2 * v / A + s)) _ (√(A * L / 2) * √(N / (N - 1))) :=
    ((hasDerivAt_const _ (N * L)).fun_div (hasDerivAt_id' _) (by positivity)).fun_add (((((hasDerivAt_id' _).const_mul 2).div_const A).add_const s).const_mul (N - 1))
  rw [hder.deriv]
  grind

end ScanSpeedAndTimePerField
